import Mathlib

/-!
# X-ray reflection amplitude of a stack from reflectivities under three known caps

X-ray reflectivities R of a flat stack under three known lossless caps serve to recover its uncapped reflection amplitude r = rx+i·ry. For a lossless stack, M = [[Am,Bm],[Cm,Dm]] is the real transfer matrix of (ψ,ψ′/k), with ψ the electric field (parallel to the surface), ψ′ its depth derivative and k the vacuum normal wavevector. The normal wavevectors in substrate and cap are bs·k and nv·k.

Define G = Mᵀ·diag(bs,1/bs)·M = [[al,ga],[ga,be]]; alg, beg, gag are the counterparts of al, be, ga expressed through r, allowing absorption. Put Us = (nv·be+al/nv)/2, Vs = (nv·be−al/nv)/2, gs = ga, cps = (1/nv+nv)/2 and cms = (1/nv−nv)/2.

Under a uniform cap of thickness d and phase φ = nv·k·d, the reading S = (1+R)/(1−R) is taken to equal cps·Us+cms·(Vs·cos(2φ)+gs·sin(2φ)). Cap thicknesses increase in equal steps. The middle cap has φ = p2 and reading Sb, and Xs = Vs·cos(2·p2)+gs·sin(2·p2).
-/

open Real

namespace XRayReflectionAmplitudeOfA

/-- When the doubled phase 2φ advances by π from one cap to the next, the first and third caps give the same reading. -/
theorem outer_readings_eq_at_double_phase_step_pi (p2 Us Vs gs nv : ℝ) (hnv : 0 < nv) :
    (1 / nv + nv) / 2 * Us + (1 / nv - nv) / 2 * (Vs * cos (2 * p2 - π) + gs * sin (2 * p2 - π)) = (1 / nv + nv) / 2 * Us + (1 / nv - nv) / 2 * (Vs * cos (2 * p2 + π) + gs * sin (2 * p2 + π)) := by
  norm_num

/-- When the doubled phase 2φ of the first cap is 2π less than that of the middle cap, the first cap's reading equals the middle reading Sb. -/
theorem first_reading_eq_middle_at_double_phase_step_two_pi (p2 Us Vs gs nv cms cps Sb : ℝ) (hnv : 0 < nv) (ecms : cms = (1 / nv - nv) / 2)
    (ecps : cps = (1 / nv + nv) / 2)
    (eSb : Sb = cps * Us + cms * (Vs * cos (2 * p2) + gs * sin (2 * p2))) :
    (1 / nv + nv) / 2 * Us + (1 / nv - nv) / 2 * (Vs * cos (2 * p2 - 2 * π) + gs * sin (2 * p2 - 2 * π)) = Sb := by
  subst eSb ecps ecms
  norm_num

end XRayReflectionAmplitudeOfA
